import Mathlib

/-!
# Galvanic current at a nickel–gold edge under a moisture film

Coplanar nickel and gold, of lengths a and b, meet under a film of thickness t and conductivity v. The steady film potential obeys Laplace's equation; y is height above the metals. The interfaces are linear, and the decay lengths are Qa, Qc = √(v·t·r), with r the nickel or gold interface resistance.

Taking the potential as uniform across the thickness, the current along the film, divided by its edge value, is sinh(x/Qa)/sinh(a/Qa) on nickel (x measured from its outer end) and sinh((b−x)/Qc)/sinh(b/Qc) on gold (x measured from the edge). Rf = Qa·coth(a/Qa) + Qc·coth(b/Qc) is v·t times the couple's resistance (driving voltage over current per unit edge width).

Without that assumption, the potential is expanded in modes cos(kx)·cosh(k(t−y))/(v·k·sinh(kt)), with wavenumber k and x measured from the nickel's outer end. All parameters are positive, as is x in the mode identities.
-/

open Real

namespace GalvanicCurrentAtANickelGold

/-- At the nickel–gold edge, Qa² times the slope of the normalised current profile on the nickel minus Qc² times the slope of that on the gold equals Rf = Qa·coth(a/Qa) + Qc·coth(b/Qc). -/
theorem weighted_edge_slopes_give_scaled_resistance (a b Qa Qc Rf : ℝ) (ha : 0 < a) (hb : 0 < b) (hQa : 0 < Qa) (hQc : 0 < Qc)
    (eRf : Rf = Qa / tanh (a / Qa) + Qc / tanh (b / Qc)) :
    Qa ^ 2 * deriv (fun x ↦ sinh (x / Qa) / sinh (a / Qa)) a - Qc ^ 2 * deriv (fun x ↦ sinh ((b - x) / Qc) / sinh (b / Qc)) 0 = Rf := by
  subst eRf
  have hder1 : HasDerivAt (fun x ↦ sinh (x / Qa) / sinh (a / Qa)) _ a :=
    ((hasDerivAt_id' _).div_const Qa).sinh.div_const (sinh (a / Qa))
  have hder2 : HasDerivAt (fun x ↦ sinh ((b - x) / Qc) / sinh (b / Qc)) _ 0 :=
    (((hasDerivAt_id' _).const_sub b).div_const Qc).sinh.div_const (sinh (b / Qc))
  rw [hder1.deriv, hder2.deriv]
  simp only [Real.sinh_eq, Real.cosh_eq, Real.tanh_eq_sinh_div_cosh]
  field_simp
  ring

/-- For the potential mode of wavenumber k, the vertical current density −v·∂/∂y of the potential, taken at the film's floor y = 0, equals cos(kx). -/
theorem mode_current_density_at_floor (x k t v : ℝ) (hx : 0 < x) (hk : 0 < k) (ht : 0 < t) (hv : 0 < v) :
    (-v) * deriv (fun y ↦ cos (k * x) * cosh (k * (t - y)) / (v * k * sinh (k * t))) 0 = cos (k * x) := by
  have hder : HasDerivAt (fun y ↦ cos (k * x) * cosh (k * (t - y)) / (v * k * sinh (k * t))) _ 0 :=
    ((((hasDerivAt_id' _).const_sub t).const_mul k).cosh.const_mul (cos (k * x))).div_const (v * k * sinh (k * t))
  rw [hder.deriv]
  field_simp
  ring

/-- At the film's floor y = 0, the potential mode of wavenumber k equals cos(kx)·coth(kt)/(v·k). -/
theorem mode_potential_at_floor (x k t v : ℝ) (hx : 0 < x) (hk : 0 < k) (ht : 0 < t) (hv : 0 < v) :
    cos (k * x) * cosh (k * (t - 0)) / (v * k * sinh (k * t)) = cos (k * x) / (v * k * tanh (k * t)) := by
  simp only [Real.sinh_eq, Real.cosh_eq, Real.tanh_eq_sinh_div_cosh]
  field_simp
  ring

end GalvanicCurrentAtANickelGold
